import Mathlib

/-!
# Hole diffusion to the etch front of an n-type silicon wafer

Holes generated by light in an n-type silicon wafer diffuse from the illuminated back face (x = 0) to the etch front (x = w), which collects them perfectly. Diffusion is steady, one-dimensional and field-free, with linear recombination. Dp is the hole diffusivity, lh the diffusion length and Sr the surface recombination velocity at the back face.

Holes are generated either at the back face, where G0 is the generated hole flux, or throughout the wafer, where G0 is the photon flux entering it and al the absorption coefficient, with a single pass of the light and one hole per absorbed photon. In the second case the excess hole density is AA·cosh(x/lh) + BB·sinh(x/lh) − KK·exp(−al·x), and den is the denominator in AA.
-/

open Real

namespace HoleDiffusionToTheEtchFront

/-- For holes generated at the back face, the excess hole density given here satisfies the boundary condition there: surface recombination and the diffusion flux into the wafer add up to the generated flux G0. -/
theorem surface_generation_density_satisfies_back_face_condition (w lh Dp Sr G0 : ℝ) (hw : 0 < w) (hlh : 0 < lh) (hDp : 0 < Dp) (hSr : 0 < Sr)
    (hG0 : 0 < G0) :
    Sr * (G0 * lh / (Dp * (cosh (w / lh) + Sr * lh / Dp * sinh (w / lh))) * sinh ((w - 0) / lh)) - Dp * deriv (fun x ↦ G0 * lh / (Dp * (cosh (w / lh) + Sr * lh / Dp * sinh (w / lh))) * sinh ((w - x) / lh)) 0 = G0 := by
  have hder : HasDerivAt (fun x ↦ G0 * lh / (Dp * (cosh (w / lh) + Sr * lh / Dp * sinh (w / lh))) * sinh ((w - x) / lh)) _ 0 :=
    (((hasDerivAt_id' _).const_sub w).div_const lh).sinh.const_mul (G0 * lh / (Dp * (cosh (w / lh) + Sr * lh / Dp * sinh (w / lh))))
  rw [hder.deriv]
  field_simp
  ring

/-- At the back face, Dp times the slope of the collection probability of a hole born at depth x equals Sr times its value. -/
theorem collection_probability_satisfies_back_face_condition (w lh Dp Sr : ℝ) (hw : 0 < w) (hlh : 0 < lh) (hDp : 0 < Dp) (hSr : 0 < Sr) :
    Dp * deriv (fun x ↦ (cosh (x / lh) + Sr * lh / Dp * sinh (x / lh)) / (cosh (w / lh) + Sr * lh / Dp * sinh (w / lh))) 0 = Sr * ((cosh (0 / lh) + Sr * lh / Dp * sinh (0 / lh)) / (cosh (w / lh) + Sr * lh / Dp * sinh (w / lh))) := by
  have hder : HasDerivAt (fun x ↦ (cosh (x / lh) + Sr * lh / Dp * sinh (x / lh)) / (cosh (w / lh) + Sr * lh / Dp * sinh (w / lh))) _ 0 :=
    (((hasDerivAt_id' _).div_const lh).cosh.fun_add (((hasDerivAt_id' _).div_const lh).sinh.const_mul (Sr * lh / Dp))).div_const (cosh (w / lh) + Sr * lh / Dp * sinh (w / lh))
  rw [hder.deriv]
  simp only [Real.sinh_eq, Real.cosh_eq, Real.tanh_eq_sinh_div_cosh]
  field_simp
  ring

/-- For light absorbed throughout the wafer, with al·lh ≠ 1, the excess hole density with the given coefficients AA, BB and KK is zero at the etch front. -/
theorem distributed_generation_density_vanishes_at_etch_front (w lh Dp Sr al G0 KK den AA BB : ℝ) (hw : 0 < w) (hlh : 0 < lh) (hDp : 0 < Dp)
    (hSr : 0 < Sr) (hal : 0 < al) (hG0 : 0 < G0) (hne : Dp * (al ^ 2 - 1 / lh ^ 2) ≠ 0)
    (eKK : KK = al * G0 / (Dp * (al ^ 2 - 1 / lh ^ 2)))
    (eden : den = cosh (w / lh) + Sr * lh / Dp * sinh (w / lh))
    (eAA : AA = KK * (exp ((-al) * w) + (Sr * lh / Dp + al * lh) * sinh (w / lh)) / den)
    (eBB : BB = lh * (Sr * (AA - KK) / Dp - KK * al)) :
    AA * cosh (w / lh) + BB * sinh (w / lh) = KK * exp ((-al) * w) := by
  subst eBB eAA eden eKK
  field_simp
  ring

end HoleDiffusionToTheEtchFront
